import Mathlib

/-!
# Sensitivity of the volume gap in the melting slope of silicon to the two densities

Crystal and melt of a pure substance such as silicon coexist in equilibrium at one pressure P. The melting temperature Tₘ has the Clausius–Clapeyron slope dTₘ/dP = −(Tₘ/L)(1/b − 1/a), where L is the latent heat per unit mass, a is the density of the melt and b is the density of the crystal. The volume gap 1/b − 1/a is the specific volume of the crystal minus that of the melt. The freezing expansion ε = a/b − 1 is the fractional gain in volume on freezing, so a/b = 1 + ε. At fixed Tₘ and L the slope is proportional to the volume gap. The theorems give the logarithmic derivative of this gap with respect to one density, the other being held fixed. Both densities are assumed positive, and the gap and ε nonzero.
-/

open Real

namespace SensitivityOfTheVolumeGapIn

/-- At fixed crystal density b, the logarithmic derivative of the volume gap 1/b − 1/a with respect to the melt density a (fractional change of the gap per fractional change of a) equals 1/ε, where ε = a/b − 1. -/
theorem volume_gap_log_derivative_wrt_melt_density (a b : ℝ) (ha : 0 < a) (hb : 0 < b) (hne : 1 / b - 1 / a ≠ 0) (hne1 : a / b - 1 ≠ 0) :
    a * deriv (fun a ↦ 1 / b - 1 / a) a / (1 / b - 1 / a) = 1 / (a / b - 1) := by
  have hder : HasDerivAt (fun a ↦ 1 / b - 1 / a) _ a :=
    ((hasDerivAt_const _ 1).fun_div (hasDerivAt_id' _) (by positivity)).const_sub (1 / b)
  rw [hder.deriv]
  field_simp
  ring

/-- At fixed melt density a, the logarithmic derivative of the volume gap 1/b − 1/a with respect to the crystal density b (fractional change of the gap per fractional change of b) equals −(1 + ε)/ε, where ε = a/b − 1. -/
theorem volume_gap_log_derivative_wrt_crystal_density (a b : ℝ) (ha : 0 < a) (hb : 0 < b) (hne : 1 / b - 1 / a ≠ 0) (hne1 : a / b - 1 ≠ 0) :
    b * deriv (fun b ↦ 1 / b - 1 / a) b / (1 / b - 1 / a) = (-(a / b)) / (a / b - 1) := by
  have hder : HasDerivAt (fun b ↦ 1 / b - 1 / a) _ b :=
    ((hasDerivAt_const _ 1).fun_div (hasDerivAt_id' _) (by positivity)).sub_const (1 / a)
  rw [hder.deriv]
  field_simp
  ring

end SensitivityOfTheVolumeGapIn
